import Mathlib

/-!
# Slab on-resistance and the Huang figures of merit

A uniformly doped n-type semiconductor slab, with all donors ionised, carries the blocking voltage of a unipolar switch. At the breakdown voltage VB the peak field equals the critical field Ec, and the depletion region just fills the slab. The built-in potential is set to zero, and the slab supplies the whole on-resistance. The elementary charge is q, the static permittivity (not the relative one) is ep, the electron mobility is mu and the thermal conductivity is kap. Three Huang figures of merit rank materials for such switches: HMFOM = Ec·√mu for loss, HCAFOM = ep·Ec²·√mu for chip area, and HTFOM = kap/(ep·Ec) for temperature rise.
-/

open Real

namespace SlabOnResistanceAndTheHuang

/-- For a slab of thickness 2·VB/Ec and donor density ep·Ec²/(2·q·VB), the specific on-resistance, which is the thickness divided by q·mu times the donor density, equals 4·VB²/(ep·mu·Ec³). -/
theorem specific_on_resistance_from_breakdown_voltage (q ep Ec mu VB : ℝ) (hq : 0 < q) (hep : 0 < ep) (hEc : 0 < Ec) (hmu : 0 < mu)
    (hVB : 0 < VB) :
    2 * VB / Ec / (q * mu * (ep * Ec ^ 2 / (2 * q * VB))) = 4 * VB ^ 2 / (ep * mu * Ec ^ 3) := by
  field_simp
  ring

/-- The thermal conductivity times HMFOM equals the product of HCAFOM and HTFOM. -/
theorem thermal_conductivity_mul_hmfom_eq_hcafom_mul_htfom (ep Ec mu kap : ℝ) (hep : 0 < ep) (hEc : 0 < Ec) (hmu : 0 < mu) (hkap : 0 < kap) :
    kap * Ec * √mu = ep * Ec ^ 2 * √mu * kap / (ep * Ec) := by
  field_simp

end SlabOnResistanceAndTheHuang
